import Mathlib

/-!
# Electron density in strained silicon with split Δ valleys

Biaxial strain in a (001) silicon layer splits the six equivalent Δ valleys of the conduction band into a pair (Δ2, edge E₂) and a group of four (Δ4, edge E₄). The valleys are parabolic with masses unchanged by strain, the electron gas is three-dimensional, and the occupation follows Boltzmann statistics. Strained and unstrained layers are compared at the same temperature T.

In the first theorem Δ2 is the lower group and u = (E₄ − E₂)/(k_B T). The effective density of states, counted from the Δ2 edge, is then (1 + 2e^(−u))/3 times its unstrained value.

In the second theorem s = (E₄ − E₂)/(k_B T) may have either sign. The ratio of strained to unstrained electron density is (e^(2s/3) + 2e^(−s/3))/3 when the Fermi level keeps its distance from the mean valley energy (2E₂ + 4E₄)/6.
-/

open Real

namespace ElectronDensityInStrainedSiliconWith

/-- For Δ2 lower and a nonzero splitting, the derivative of the effective density of states relative to its unstrained value, with respect to u, is −2e^(−u)/3. -/
theorem deriv_effective_dos_ratio_delta2_lower (u : ℝ) (hu : 0 < u) :
    deriv (fun u ↦ (1 + 2 * exp (-u)) / 3) u = (-2) * exp (-u) / 3 := by
  have hder : HasDerivAt (fun u ↦ (1 + 2 * exp (-u)) / 3) _ u :=
    (((hasDerivAt_id' _).fun_neg.exp.const_mul 2).const_add 1).div_const 3
  rw [hder.deriv]
  ring

/-- With the Fermi level at a fixed distance from the mean valley energy, the derivative of the strained-to-unstrained electron density ratio with respect to s is 2(e^(2s/3) − e^(−s/3))/9. -/
theorem deriv_electron_density_ratio_at_fixed_mean_energy (s : ℝ) :
    deriv (fun s ↦ (exp (2 * s / 3) + 2 * exp ((-s) / 3)) / 3) s = 2 * (exp (2 * s / 3) - exp ((-s) / 3)) / 9 := by
  have hder : HasDerivAt (fun s ↦ (exp (2 * s / 3) + 2 * exp ((-s) / 3)) / 3) _ s :=
    ((((hasDerivAt_id' _).const_mul 2).div_const 3).exp.fun_add (((hasDerivAt_id' _).fun_neg.div_const 3).exp.const_mul 2)).div_const 3
  rw [hder.deriv]
  ring

end ElectronDensityInStrainedSiliconWith
